import Mathlib

/-!
# Valence force constants of a bent XY₂ molecule in a Urey–Bradley field

A bent XY₂ molecule has a Urey–Bradley potential: bond terms, an angle term and a nonbonded term U(Q), with Q the Y···Y distance. The energy is expanded to second order about equilibrium, with bond length r, angle al and Q = q; sn = sin(al/2) and cs = cos(al/2). At equilibrium, Kk is the second derivative of a bond term with respect to its length, Ff = d²U/dQ² and Fp = (1/q)·dU/dQ.

For bond stretches Δr₁, Δr₂ and angle change Δα, the valence constants gr and grr multiply ½(Δr₁² + Δr₂²) and Δr₁Δr₂ in the energy; the stretch–bend constant multiplies (Δr₁ + Δr₂)Δα. Taken as given are gr = Kk + sn²·Ff + cs²·Fp, grr = sn²·Ff − cs²·Fp and the stretch–bend constant r·sn·cs·(Ff + Fp). For a repulsion U proportional to Q^(−nn), with nn > 0, Fp = −Ff/(nn + 1) is also taken as given.
-/

open Real

namespace ValenceForceConstantsOfABent

/-- With the power-law value −Ff/(nn + 1) inserted for Fp, the stretch–bend constant r·sn·cs·(Ff + Fp) equals Ff·nn·r·sn·cs/(nn + 1). -/
theorem stretch_bend_constant_for_power_law_repulsion (r nn al Ff cs sn : ℝ) (hr : 0 < r) (hnn : 0 < nn) (hal : 0 < al)
    (ecs : cs = cos (al / 2)) (esn : sn = sin (al / 2)) :
    r * sin (al / 2) * cos (al / 2) * (Ff + (-Ff) / (nn + 1)) = Ff * nn * r * sn * cs / (nn + 1) := by
  subst esn ecs
  field_simp
  ring

/-- The force constant gr + grr of the symmetric stretch coordinate (Δr₁ + Δr₂)/√2 equals Kk + 2·sn²·Ff; the terms in Fp cancel. -/
theorem symmetric_stretch_force_constant (al Kk Ff Fp cs sn gr grr : ℝ) (hal : 0 < al) (ecs : cs = cos (al / 2))
    (esn : sn = sin (al / 2)) (egr : gr = Kk + sn ^ 2 * Ff + cs ^ 2 * Fp)
    (egrr : grr = sn ^ 2 * Ff - cs ^ 2 * Fp) :
    gr + grr = Kk + 2 * sn ^ 2 * Ff := by
  subst egrr egr esn ecs
  ring

/-- The force constant gr − grr of the antisymmetric stretch coordinate (Δr₁ − Δr₂)/√2 equals Kk + 2·cs²·Fp; the terms in Ff cancel. -/
theorem antisymmetric_stretch_force_constant (al Kk Ff Fp cs sn gr grr : ℝ) (hal : 0 < al) (ecs : cs = cos (al / 2))
    (esn : sn = sin (al / 2)) (egr : gr = Kk + sn ^ 2 * Ff + cs ^ 2 * Fp)
    (egrr : grr = sn ^ 2 * Ff - cs ^ 2 * Fp) :
    gr - grr = Kk + 2 * cs ^ 2 * Fp := by
  subst egrr egr esn ecs
  ring

end ValenceForceConstantsOfABent
